import Mathlib

/-!
# Charge balance and site filling in two oxygen-deficient manganite films

Two films of La₁₋ₓCaₓMnO₃₋δ differ in calcium content and share the same oxygen deficiency. Each manganese site either holds a mobile electron (Mn³⁺) or is empty of it (Mn⁴⁺). The other formal charges are La³⁺, Ca²⁺ and O²⁻, and there are no other charged defects.

For either film, xx is the calcium content x and dl the oxygen deficiency δ, both per formula unit. The fraction of manganese sites that are empty is y in film 1 and cf in film 2. D is the empty fraction of film 2 minus that of film 1. The number rr is the empty-to-occupied ratio of film 2 divided by that of film 1. With the same ratio of site degeneracies in both films, rr = exp(e(A₁ − A₂)/k), where A₁ and A₂ are the films' thermopowers extrapolated to 1/T → 0, e is the elementary charge and k the Boltzmann constant.
-/

open Real

namespace ChargeBalanceAndSiteFillingIn

/-- With a fraction x − 2δ of the manganese sites empty (Mn⁴⁺) and the rest occupied (Mn³⁺), the positive charge of a formula unit equals the negative charge of its oxygen ions. -/
theorem charge_neutrality_of_oxygen_deficient_manganite (dl xx : ℝ) (hdl : 0 < dl) (hxx : 0 < xx) :
    3 * (1 - xx) + 2 * xx + 3 * (1 - xx + 2 * dl) + 4 * (xx - 2 * dl) = 2 * (3 - dl) := by
  ring

/-- The condition that the empty-to-occupied ratio of film 2 is rr times that of film 1 is taken with its denominators cleared. Its left side minus its right side equals a quadratic polynomial in the empty fraction of film 1. -/
theorem filling_condition_as_quadratic_in_empty_fraction (y D rr : ℝ) (hy : 0 < y) (hD : 0 < D) (hrr : 0 < rr) :
    (y + D) * (1 - y) - rr * y * (1 - y - D) = (rr - 1) * (y ^ 2 - (1 - D) * y) + D := by
  ring

/-- The inverse product of empty and occupied fractions, taken for film 1 minus film 2, equals a single fraction. Its numerator is the difference of the empty fractions (film 2 minus film 1) times one minus their sum, and its denominator is the product of the empty and occupied fractions of both films. -/
theorem difference_of_inverse_empty_occupied_products (cf y : ℝ) (hcf : 0 < cf) (hy : 0 < y) (hne : y * (1 - y) ≠ 0) (hne1 : cf * (1 - cf) ≠ 0)
    (hne2 : y * (1 - y) * cf * (1 - cf) ≠ 0) :
    1 / (y * (1 - y)) - 1 / (cf * (1 - cf)) = (cf - y) * (1 - y - cf) / (y * (1 - y) * cf * (1 - cf)) := by
  grind

end ChargeBalanceAndSiteFillingIn
